import Mathlib

/-!
# Two-electron ion in an electric field: coefficients of an s, p, d orbital model

Two electrons at a nucleus of charge Z, in a field λ along z (atomic units), share the orbital √(1−x²−y²)·s + x·p + y·d. The normalized functions s, p, d are proportional to exp(−ze·r) times 1, z, 3z²−r². The Coulomb integrals, taken as given, are Jsspp = (ss|pp)/ze, Jspsp = (sp|sp)/ze, and so on. Hartree–Fock exchange has weight eta, kap = 2−eta, and the zero-field local exchange energy is −xi·ze. Z, ze, kap and xi are assumed positive. Through fourth order in λ the energy is

E = Ezero + ze·(kp·x² + kd·y² + u·x²y + w·x⁴) + (λ/ze)·(4x − 2x³ + 4√2·xy),

with x = x1·λ and y = y2·λ² at leading order. Ezero is the zero-field energy, and zopt is the exponent ze that minimizes it. A+B denotes the static response matrix of the coupled-perturbed equations.
-/

open Real

namespace TwoElectronIonInAnElectric

/-- The zero-field energy ze² − 2Z·ze + 5·kap·ze/8 − xi·ze equals (ze − zopt)² − zopt², where zopt = Z − 5·kap/16 + xi/2. -/
theorem zero_field_energy_completed_square (Z ze kap xi Ezero zopt : ℝ) (hZ : 0 < Z) (hze : 0 < ze) (hkap : 0 < kap) (hxi : 0 < xi)
    (eEzero : Ezero = ze ^ 2 - 2 * Z * ze + 5 * kap * ze / 8 - xi * ze)
    (ezopt : zopt = Z - 5 * kap / 16 + xi / 2) :
    Ezero = (ze - zopt) ^ 2 - zopt ^ 2 := by
  subst ezopt eEzero
  ring

/-- With the given Coulomb integrals, the quartic coefficient w = (583·xi/9 − 577·kap/15)/256 equals the Coulomb part kap·(Jssss − 2·Jsspp + Jpppp − 4·Jspsp) plus the local exchange part 583·xi/2304. -/
theorem quartic_coefficient_from_coulomb_integrals_and_local_exchange (kap xi Jpppp Jspsp Jsspp Jssss w : ℝ) (hkap : 0 < kap) (hxi : 0 < xi)
    (eJpppp : Jpppp = 501 / 1280) (eJspsp : Jspsp = 7 / 96) (eJsspp : Jsspp = 7 / 16)
    (eJssss : Jssss = 5 / 8) (ew : w = (583 * xi / 9 - 577 * kap / 15) / 2 ^ 8) :
    w = kap * (Jssss - 2 * Jsspp + Jpppp - 4 * Jspsp) - xi * ((-121) * 0 ^ 2 / 192 + 15 * √2 * 1 ^ 2 * 0 / 32 - 583 * 1 ^ 4 / 2304) := by
  subst ew eJssss eJsspp eJspsp eJpppp
  ring

/-- With x1 = −2/(ze²·kp) and nonzero kp and kd, the d amplitude y2 = x1²·(2√2·kp − u)/(2·kd) satisfies the second-order stationarity equation ze·kd·y2 = −2√2·x1/ze − ze·u·x1²/2. -/
theorem second_order_d_amplitude_satisfies_stationarity (Z ze kap xi kd u kp x1 y2 : ℝ) (hZ : 0 < Z) (hze : 0 < ze) (hkap : 0 < kap)
    (hxi : 0 < xi) (hne : ze ^ 2 * kp ≠ 0) (hne1 : 2 * kd ≠ 0)
    (ekd : kd = 4 * Z / 3 - 177 * kap / 320 + 121 * xi / 192)
    (eu : u = √2 * (11 * kap - 15 * xi) / 32) (ekp : kp = Z - (kap - xi) / 12)
    (ex1 : x1 = (-2) / (ze ^ 2 * kp)) (ey2 : y2 = x1 ^ 2 * (2 * √2 * kp - u) / (2 * kd)) :
    ze * kd * y2 = (-2) * √2 * x1 / ze - ze * u * x1 ^ 2 / 2 := by
  subst ey2 ex1 ekp eu ekd
  grind

/-- The terms of the diagonal ps element of A+B, namely the one-electron gap Z·ze/2, the Coulomb and Hartree–Fock exchange integrals, and the local exchange term xi·ze/24, sum to ze·kp/2, where kp = Z − (kap − xi)/12. -/
theorem response_matrix_ps_terms_sum_to_half_ze_kp (Z ze kap xi Jspsp Jsspp Jssss eta kp : ℝ) (hZ : 0 < Z) (hze : 0 < ze) (hkap : 0 < kap)
    (hxi : 0 < xi) (eJspsp : Jspsp = 7 / 96) (eJsspp : Jsspp = 7 / 16)
    (eJssss : Jssss = 5 / 8) (eeta : eta = 2 - kap) (ekp : kp = Z - (kap - xi) / 12) :
    Z * ze / 2 + ze * (2 * Jsspp - eta * Jspsp - (2 - eta) * Jssss + 4 * Jspsp - eta * (Jsspp + Jspsp)) + xi * ze / 24 = ze * kp / 2 := by
  subst ekp eeta eJssss eJsspp eJspsp
  ring

/-- The terms of the diagonal ds element of A+B, namely the one-electron gap 2Z·ze/3, the Coulomb and Hartree–Fock exchange integrals, and the local exchange term 121·xi·ze/384, sum to ze·kd/2, where kd = 4Z/3 − 177·kap/320 + 121·xi/192. -/
theorem response_matrix_ds_terms_sum_to_half_ze_kd (Z ze kap xi Jsdsd Jssdd Jssss eta kd : ℝ) (hZ : 0 < Z) (hze : 0 < ze) (hkap : 0 < kap)
    (hxi : 0 < xi) (eJsdsd : Jsdsd = 9 / 640) (eJssdd : Jssdd = 41 / 128)
    (eJssss : Jssss = 5 / 8) (eeta : eta = 2 - kap)
    (ekd : kd = 4 * Z / 3 - 177 * kap / 320 + 121 * xi / 192) :
    2 * Z * ze / 3 + ze * (2 * Jssdd - eta * Jsdsd - (2 - eta) * Jssss + 4 * Jsdsd - eta * (Jssdd + Jsdsd)) + 121 * xi * ze / 384 = ze * kd / 2 := by
  subst ekd eeta eJssss eJssdd eJsdsd
  ring

end TwoElectronIonInAnElectric
